import Mathlib

/-!
# Gibbs energy and entropy differences between a liquid and a solid

A solid and a liquid phase of a pure element are compared at fixed pressure, with their Gibbs energy functions continued past the melting temperature tm, where they are equal. All quantities are molar, and differences are liquid minus solid. t is the temperature and hf the enthalpy of melting. The heat capacity difference is either a constant d, or d − b·(t − tm) above tm, where the liquid's heat capacity is constant and the solid's rises with slope b; sb is the entropy difference in this second case.

For a constant negative difference, k = −d, r = hf/(k·tm) is the entropy of melting divided by k, x = t/tm, and ff is the reduced Gibbs energy difference as a function of x and r. At x = e²ʳ, ff equals 2eʳ·(r cosh r − sinh r).
-/

open Real

namespace GibbsEnergyAndEntropyDifferencesBetween

/-- For a constant heat capacity difference, the temperature derivative of the Gibbs energy difference is minus the entropy difference hf/tm + d·ln(t/tm). -/
theorem deriv_gibbs_difference_eq_neg_entropy_difference (t tm hf d : ℝ) (ht : 0 < t) (htm : 0 < tm) (hhf : 0 < hf) :
    deriv (fun t ↦ hf * (1 - t / tm) + d * (t - tm - t * log (t / tm))) t = -(hf / tm + d * log (t / tm)) := by
  have hder : HasDerivAt (fun t ↦ hf * (1 - t / tm) + d * (t - tm - t * log (t / tm))) _ t :=
    ((((hasDerivAt_id' _).div_const tm).const_sub 1).const_mul hf).fun_add ((((hasDerivAt_id' _).sub_const tm).fun_sub ((hasDerivAt_id' _).fun_mul (((hasDerivAt_id' _).div_const tm).log (by positivity)))).const_mul d)
  rw [hder.deriv]
  field_simp
  ring

/-- When the solid's heat capacity exceeds the liquid's by a constant k, the Gibbs energy difference divided by k·tm equals x ln x − (1 + r)(x − 1). -/
theorem reduced_gibbs_difference_of_larger_solid_heat_capacity (tm k r x ff : ℝ) (htm : 0 < tm) (hk : 0 < k) (hr : 0 < r) (hx : 0 < x)
    (eff : ff = x * log x - (1 + r) * (x - 1)) :
    (r * k * tm * (1 - x * tm / tm) + (-k) * (x * tm - tm - x * tm * log (x * tm / tm))) / (k * tm) = ff := by
  subst eff
  field_simp
  ring

/-- The derivative of r cosh r − sinh r with respect to r is r sinh r. -/
theorem deriv_r_cosh_sub_sinh (r : ℝ) (hr : 0 < r) :
    deriv (fun r ↦ r * cosh r - sinh r) r = r * sinh r := by
  have hder : HasDerivAt (fun r ↦ r * cosh r - sinh r) _ r :=
    ((hasDerivAt_id' _).fun_mul (hasDerivAt_id' _).cosh).fun_sub (hasDerivAt_id' _).sinh
  rw [hder.deriv]
  ring

/-- For a solid whose heat capacity rises linearly with temperature, the temperature derivative of the Gibbs energy difference is minus the entropy difference sb. -/
theorem deriv_gibbs_difference_of_rising_solid_heat_capacity (t tm hf b d sb : ℝ) (ht : 0 < t) (htm : 0 < tm) (hhf : 0 < hf) (hb : 0 < b)
    (esb : sb = hf / tm + (d + b * tm) * log (t / tm) - b * (t - tm)) :
    deriv (fun t ↦ (-(hf / tm)) * (t - tm) - (d + b * tm) * (t * log (t / tm) - t + tm) + b * (t - tm) ^ 2 / 2) t = -sb := by
  subst esb
  have hder : HasDerivAt (fun t ↦ (-(hf / tm)) * (t - tm) - (d + b * tm) * (t * log (t / tm) - t + tm) + b * (t - tm) ^ 2 / 2) _ t :=
    ((((hasDerivAt_id' _).sub_const tm).const_mul (-(hf / tm))).fun_sub (((((hasDerivAt_id' _).fun_mul (((hasDerivAt_id' _).div_const tm).log (by positivity))).fun_sub (hasDerivAt_id' _)).add_const tm).const_mul (d + b * tm))).fun_add (((((hasDerivAt_id' _).sub_const tm).fun_pow 2).const_mul b).div_const 2)
  rw [hder.deriv]
  field_simp
  ring

end GibbsEnergyAndEntropyDifferencesBetween
